import Mathlib

/-!
# Saturation magnetostriction of a cubic polycrystal: uniform stress and uniform strain

A polycrystal consists of cubic grains whose orientations are randomly distributed over all directions. It is linearly elastic, carries no applied load, and is magnetised to saturation along one common direction. Strain is counted from a demagnetised state with isotropically distributed magnetisation directions. A free grain strains without volume change, to second order in the direction cosines of the magnetisation; l1 and l3 are its saturation magnetostriction constants λ₁₀₀ and λ₁₁₁. The elastic constants are c11, c12 and c44, and Cp = (c11 − c12)/2. The polycrystal's elongation along the magnetisation is lamR if all grains have the same stress, and lamV if all have the same strain. In the uniform-strain case x is a trial value of the common elongation, A = c44/Cp, d = A − 1, and w is the weight of l1 in lamV, with 1 − w that of l3.
-/

open Real

namespace SaturationMagnetostrictionOfACubicPolycrystal

/-- The derivative of the mean elastic energy density with respect to the common elongation x is zero at x = lamV. -/
theorem elastic_energy_stationary_at_uniform_strain_magnetostriction (l1 l3 c11 c12 c44 Cp lamV : ℝ) (hc11 : 0 < c11) (hc12 : 0 < c12) (hc44 : 0 < c44)
    (hne : 2 * Cp + 3 * c44 ≠ 0) (eCp : Cp = (c11 - c12) / 2)
    (elamV : lamV = (2 * Cp * l1 + 3 * c44 * l3) / (2 * Cp + 3 * c44)) :
    deriv (fun x ↦ 3 / 5 * ((c11 - c12) / 2) * (x - l1) ^ 2 + 9 / 10 * c44 * (x - l3) ^ 2) lamV = 0 := by
  subst elamV eCp
  have hder : HasDerivAt (fun x ↦ 3 / 5 * ((c11 - c12) / 2) * (x - l1) ^ 2 + 9 / 10 * c44 * (x - l3) ^ 2) _ ((2 * ((c11 - c12) / 2) * l1 + 3 * c44 * l3) / (2 * ((c11 - c12) / 2) + 3 * c44)) :=
    ((((hasDerivAt_id' _).sub_const l1).fun_pow 2).const_mul (3 / 5 * ((c11 - c12) / 2))).fun_add ((((hasDerivAt_id' _).sub_const l3).fun_pow 2).const_mul (9 / 10 * c44))
  rw [hder.deriv]
  grind

/-- At the common elongation lamV, the mean elastic energy density equals 9/5 · Cp · c44 · (l1 − l3)² / (2 Cp + 3 c44). -/
theorem elastic_energy_at_uniform_strain_magnetostriction (l1 l3 c11 c12 c44 Cp lamV : ℝ) (hc11 : 0 < c11) (hc12 : 0 < c12) (hc44 : 0 < c44)
    (hne : 2 * Cp + 3 * c44 ≠ 0) (eCp : Cp = (c11 - c12) / 2)
    (elamV : lamV = (2 * Cp * l1 + 3 * c44 * l3) / (2 * Cp + 3 * c44)) :
    3 / 5 * ((c11 - c12) / 2) * (lamV - l1) ^ 2 + 9 / 10 * c44 * (lamV - l3) ^ 2 = 9 / 5 * Cp * c44 * (l1 - l3) ^ 2 / (2 * Cp + 3 * c44) := by
  subst elamV eCp
  grind

/-- The uniform-strain magnetostriction minus the uniform-stress one equals l1 − l3 times the factor 6 (Cp − c44) / (5 (2 Cp + 3 c44)). -/
theorem uniform_strain_minus_uniform_stress_magnetostriction (l1 l3 c11 c12 c44 Cp lamR lamV : ℝ) (hc11 : 0 < c11) (hc12 : 0 < c12) (hc44 : 0 < c44)
    (hne : 2 * Cp + 3 * c44 ≠ 0) (hne1 : 5 * (2 * Cp + 3 * c44) ≠ 0)
    (eCp : Cp = (c11 - c12) / 2) (elamR : lamR = (2 * l1 + 3 * l3) / 5)
    (elamV : lamV = (2 * Cp * l1 + 3 * c44 * l3) / (2 * Cp + 3 * c44)) :
    lamV - lamR = 6 * (Cp - c44) / (5 * (2 * Cp + 3 * c44)) * (l1 - l3) := by
  subst elamV elamR eCp
  grind

/-- For d > 0, the linear term −6d/25 in the change of the weight w from its value 2/5 at A = 1, divided by the exact change, equals 1 + 3d/5. -/
theorem linear_to_exact_weight_change_ratio (d : ℝ) (hd : 0 < d) (hne : 2 / (5 + 3 * d) - 2 / 5 ≠ 0) :
    (-6) / 25 * d / (2 / (5 + 3 * d) - 2 / 5) = 1 + 3 * d / 5 := by
  field_simp
  ring

/-- For positive A, the weight of l3 in the uniform-strain magnetostriction divided by the weight of l1 equals 3A/2. -/
theorem uniform_strain_weight_ratio (A w : ℝ) (hA : 0 < A) (ew : w = 2 / (2 + 3 * A)) :
    (1 - w) / w = 3 * A / 2 := by
  subst ew
  field_simp
  ring

end SaturationMagnetostrictionOfACubicPolycrystal
